import Mathlib

/-!
# Explicit and Gilbert forms of the Landau–Lifshitz–Gilbert equation in spherical components

The unit magnetisation m = (sin θ cos φ, sin θ sin φ, cos θ) of a ferromagnet follows the Landau–Lifshitz–Gilbert equation ṁ = −γμ₀ m × H_eff + α m × ṁ, with γ > 0. Here ad is the damping α, assumed positive. The components of ṁ along the polar and azimuthal unit vectors are td = dθ/dt and ud = sin θ · dφ/dt, where t is time. The components of the effective field along the same vectors, each multiplied by γμ₀, are ht (polar) and hp (azimuthal). The premises etd and eud give td and ud explicitly in terms of ht, hp and ad. The theorems recover from them the two components of the equation, in which the damping term contains the rates themselves.
-/

open Real

namespace ExplicitAndGilbertFormsOfThe

/-- The explicit rates satisfy the polar component of the Landau–Lifshitz–Gilbert equation: dθ/dt equals γμ₀ times the azimuthal effective field, minus α sin θ · dφ/dt. -/
theorem polar_gilbert_equation_of_explicit_rates (ht hp ad td ud : ℝ) (had : 0 < ad) (etd : td = (hp + ad * ht) / (1 + ad ^ 2))
    (eud : ud = (ad * hp - ht) / (1 + ad ^ 2)) :
    td = hp - ad * ud := by
  subst eud etd
  field_simp
  ring

/-- The explicit rates satisfy the azimuthal component of the Landau–Lifshitz–Gilbert equation: sin θ · dφ/dt equals −γμ₀ times the polar effective field, plus α · dθ/dt. -/
theorem azimuthal_gilbert_equation_of_explicit_rates (ht hp ad td ud : ℝ) (had : 0 < ad) (etd : td = (hp + ad * ht) / (1 + ad ^ 2))
    (eud : ud = (ad * hp - ht) / (1 + ad ^ 2)) :
    ud = (-ht) + ad * td := by
  subst eud etd
  field_simp
  ring

end ExplicitAndGilbertFormsOfThe
